import Mathlib

/-!
# Energy and radial motion in a Coulomb collision of two nuclei

An ion strikes a free nucleus that is initially at rest. Both are treated as non-relativistic point charges that repel each other by Coulomb's law.

The masses of ion and target are m1 and m2. Their laboratory velocities, taken along the same line and in the same direction, are w and w2; where w appears without w2, it is the ion's initial speed and the target is at rest.

For the relative orbit, q is the impact parameter and u0 = 1/r₀ is the inverse of the closest distance r₀. The separation r is described by t = √(1 − r₀/r), so that 1/r = u0·(1 − t²). The head-on distance d, the Coulomb constant of the pair divided by the energy of relative motion, is written as (1 − q²·u0²)/u0. The radial factor 1 − d/r − q²/r² is the squared radial velocity divided by the squared initial relative speed.
-/

open Real

namespace EnergyAndRadialMotionInA

/-- For two bodies moving in the same direction along a line, the total kinetic energy is the kinetic energy of the centre-of-mass motion plus that of the relative motion with the reduced mass. -/
theorem kinetic_energy_eq_center_of_mass_add_relative (m1 m2 w w2 : ℝ) (hm1 : 0 < m1) (hm2 : 0 < m2) (hw : 0 < w) (hw2 : 0 < w2) :
    m1 * w ^ 2 / 2 + m2 * w2 ^ 2 / 2 = (m1 * w + m2 * w2) ^ 2 / (2 * (m1 + m2)) + m1 * m2 / (m1 + m2) * (w - w2) ^ 2 / 2 := by
  field_simp
  ring

/-- With the target initially at rest, the initial kinetic energy of the pair in the centre-of-mass frame is the ion's laboratory kinetic energy times m2/(m1 + m2). -/
theorem kinetic_energy_in_center_of_mass_frame (m1 m2 w : ℝ) (hm1 : 0 < m1) (hm2 : 0 < m2) (hw : 0 < w) :
    m1 * (w - m1 * w / (m1 + m2)) ^ 2 / 2 + m2 * (m1 * w / (m1 + m2)) ^ 2 / 2 = m1 * w ^ 2 / 2 * m2 / (m1 + m2) := by
  field_simp
  ring

/-- Written in terms of t, the radial factor 1 − d/r − q²/r² equals u0·t²·(d + q²·u0·(2 − t²)), where d stands for (1 − q²·u0²)/u0. -/
theorem radial_factor_eq_t_sq_mul (t u0 q : ℝ) (ht : 0 < t) (hu0 : 0 < u0) (hq : 0 < q) :
    1 - (1 - q ^ 2 * u0 ^ 2) * (1 - t ^ 2) - q ^ 2 * u0 ^ 2 * (1 - t ^ 2) ^ 2 = u0 * t ^ 2 * ((1 - q ^ 2 * u0 ^ 2) / u0 + q ^ 2 * u0 * (2 - t ^ 2)) := by
  field_simp
  ring

end EnergyAndRadialMotionInA
